import Mathlib

/-!
# Crystal nucleation in an amorphous film between two oxide layers

An amorphous film of uniform thickness th lies between two flat, like oxide faces. A crystal nucleus forms in it, either as an upright cylinder from face to face or as a spherical cap on one face. Crystal and amorphous phase have the same composition and density; strain and rim energies are left out. gv is the Gibbs energy released per crystallised volume, and sg is the energy per area of the crystal/amorphous interface. Gf is twice the difference of crystal/oxide minus amorphous/oxide interface energy per area, thus the penalty for both faces together. These three energies are constant and positive. x is the film thickness divided by the threshold thickness Gf/gv. For the cap, rho is the radius of its sphere and q = Gf/(2·sg), with 0 < q < 1; the cosine of the contact angle, measured through the crystal, is −q.
-/

open Real

namespace CrystalNucleationInAnAmorphousFilm

/-- A spanning cylinder of radius th·sg/(th·gv − Gf) has the formation energy π·th²·sg²/(th·gv − Gf). -/
theorem cylinder_energy_at_critical_radius (th sg gv Gf : ℝ) (hth : 0 < th) (hsg : 0 < sg) (hgv : 0 < gv) (hGf : 0 < Gf)
    (hne : th * gv - Gf ≠ 0) :
    2 * π * (th * sg / (th * gv - Gf)) * th * sg - π * (th * sg / (th * gv - Gf)) ^ 2 * (th * gv - Gf) = π * th ^ 2 * sg ^ 2 / (th * gv - Gf) := by
  field_simp
  ring

/-- The derivative of the cylinder barrier π·th²·sg²/(th·gv − Gf) with respect to the film thickness th is π·sg²·th·(th·gv − 2·Gf)/(th·gv − Gf)². -/
theorem deriv_cylinder_barrier_wrt_thickness (th sg gv Gf : ℝ) (hth : 0 < th) (hsg : 0 < sg) (hgv : 0 < gv) (hGf : 0 < Gf)
    (hne : th * gv - Gf ≠ 0) (hne1 : (th * gv - Gf) ^ 2 ≠ 0) :
    deriv (fun th ↦ π * th ^ 2 * sg ^ 2 / (th * gv - Gf)) th = π * sg ^ 2 * th * (th * gv - 2 * Gf) / (th * gv - Gf) ^ 2 := by
  have hder : HasDerivAt (fun th ↦ π * th ^ 2 * sg ^ 2 / (th * gv - Gf)) _ th :=
    ((((hasDerivAt_id' _).fun_pow 2).const_mul π).mul_const (sg ^ 2)).fun_div (((hasDerivAt_id' _).mul_const gv).sub_const Gf) hne
  rw [hder.deriv]
  ring

/-- The reduced cylinder barrier x²/(4(x − 1)) equals one plus the excess term (x − 2)²/(4(x − 1)). -/
theorem reduced_barrier_eq_one_add_excess (x : ℝ) (hx : 0 < x) (hne : 4 * (x - 1) ≠ 0) :
    x ^ 2 / (4 * (x - 1)) = 1 + (x - 2) ^ 2 / (4 * (x - 1)) := by
  grind

/-- The interface energy of the curved surface of the cap and the penalty for its base on the oxide add up to π·rho²·sg·(1 + q)²·(2 − q). -/
theorem cap_surface_energy_factored (sg rho q : ℝ) (hsg : 0 < sg) (hrho : 0 < rho) (hq : 0 < q) :
    2 * π * rho ^ 2 * sg * (1 + q) + q * sg * π * rho ^ 2 * (1 - q ^ 2) = π * rho ^ 2 * sg * (1 + q) ^ 2 * (2 - q) := by
  ring

/-- The shape factor (1 + q)²·(2 − q) of the cap equals the cubic polynomial 2 + 3q − q³. -/
theorem cap_shape_factor_expanded (q : ℝ) (hq : 0 < q) :
    (1 + q) ^ 2 * (2 - q) = 2 + 3 * q - q ^ 3 := by
  ring

end CrystalNucleationInAnAmorphousFilm
